import Mathlib

/-!
# Wavevectors of the diffraction orders of a square-lattice grating coupler under tilted incidence

A plane wave of vacuum wavelength λ falls from a cover of refractive index cq onto a square-lattice grating with period P along x and y. Wavevectors are in units of k₀ = 2π/λ, so the grating vector has length gq = λ/P. The beam is tilted by the signed angle th from the normal, in a vertical plane at angle ps to the x axis. Its in-plane wavevector is cq·sin(th)·(cos ps, sin ps). For tilt in the plane of the diagonal x = y, this is (sq, sq) with sq = cq·sin(th)/√2, positive when the beam advances toward +x and +y. The diffraction order (m, n) has the incident in-plane wavevector plus gq·(m, n). An order resonates with a guided mode of an isotropic slab when its wavevector's length equals the mode's effective index. The theorems are algebraic identities for the squared lengths.
-/

open Real

namespace WavevectorsOfTheDiffractionOrdersOf

/-- For tilt in the plane of the lattice diagonal, the in-plane wavevector of the order (1, 0) has squared length gq² + √2·gq·cq·sin(th) + cq²·sin²(th). -/
theorem first_order_squared_length_for_diagonal_tilt (gq cq th : ℝ) (hgq : 0 < gq) (hcq : 0 < cq) :
    (gq + cq * sin th / √2) ^ 2 + (cq * sin th / √2) ^ 2 = gq ^ 2 + √2 * gq * cq * sin th + cq ^ 2 * (sin th) ^ 2 := by
  grind

/-- For positive tilt in the plane of the lattice diagonal, the squared length of the in-plane wavevector of the order (−1, 0) minus that of the order (1, 0) equals −4·gq·sq. -/
theorem opposite_orders_squared_length_difference (gq sq : ℝ) (hgq : 0 < gq) (hsq : 0 < sq) :
    (gq - sq) ^ 2 + sq ^ 2 - ((gq + sq) ^ 2 + sq ^ 2) = (-4) * gq * sq := by
  ring

/-- For tilt in a plane at angle ps to the x axis, the squared length of the in-plane wavevector of the order (1, 0) minus that of the order (0, 1) equals 2·gq·cq·sin(th)·(cos ps − sin ps). -/
theorem x_and_y_orders_squared_length_difference (gq cq th ps : ℝ) (hgq : 0 < gq) (hcq : 0 < cq) :
    (gq + cq * sin th * cos ps) ^ 2 + (cq * sin th * sin ps) ^ 2 - ((cq * sin th * cos ps) ^ 2 + (gq + cq * sin th * sin ps) ^ 2) = 2 * gq * cq * sin th * (cos ps - sin ps) := by
  ring

end WavevectorsOfTheDiffractionOrdersOf
